import Mathlib

/-!
# Second-order relaxation energy of a strictly localised SCF determinant

A closed-shell determinant is strictly localised when each occupied orbital is built from the basis functions of one fragment. Fix the Fock operator F at the localised solution. Take orthonormal orbitals ψ_i spanning the occupied space and ψ_a spanning its orthogonal complement, diagonalising F within each space, with energies ε_i and ε_a. Let the occupied orbitals relax to ψ_i + Σ_a x_ai ψ_a. To second order, the fixed-Fock energy change, an estimate of the charge-transfer energy, is the sum over pairs (i, a) of 4 x_ai F_ai + 2 x_ai² (ε_a − ε_i). This expression is taken as given.

The theorems treat one pair: x is the mixing coefficient x_ai, fs is the real coupling F_ai = ⟨ψ_a|F|ψ_i⟩, and Dg is the gap ε_a − ε_i, assumed positive.
-/

open Real

namespace SecondOrderRelaxationEnergyOfA

/-- For a positive gap Dg, the derivative of the pair's energy change 4·x·fs + 2·x²·Dg with respect to the mixing coefficient x vanishes at x = −fs/Dg. -/
theorem pair_energy_stationary_at_neg_coupling_over_gap (fs Dg : ℝ) (hDg : 0 < Dg) :
    deriv (fun x ↦ 4 * x * fs + 2 * x ^ 2 * Dg) ((-fs) / Dg) = 0 := by
  have hder : HasDerivAt (fun x ↦ 4 * x * fs + 2 * x ^ 2 * Dg) _ ((-fs) / Dg) :=
    (((hasDerivAt_id' _).const_mul 4).mul_const fs).fun_add ((((hasDerivAt_id' _).fun_pow 2).const_mul 2).mul_const Dg)
  rw [hder.deriv]
  grind

/-- For a positive gap Dg, the pair's energy change 4·x·fs + 2·x²·Dg at the mixing coefficient x = −fs/Dg equals −2·fs²/Dg. -/
theorem pair_energy_value_at_stationary_mixing (fs Dg : ℝ) (hDg : 0 < Dg) :
    4 * ((-fs) / Dg) * fs + 2 * ((-fs) / Dg) ^ 2 * Dg = (-2) * fs ^ 2 / Dg := by
  field_simp
  ring

end SecondOrderRelaxationEnergyOfA
